import Mathlib

/-!
# Diffusion of hydrogen trapped by Mg acceptors in GaN

Hydrogen in Mg-doped GaN is either free and mobile or bound to an acceptor and immobile. Each acceptor binds at most one hydrogen, and capture and release balance locally. There is no electric field.

The free hydrogen density is x, the acceptor density n and the total hydrogen density ct. In the theorems without temperature dependence, k is the dissociation constant, and the bound density is n·x/(x + k).

In the theorem on the activation energy, w = 1/(k_B·T), with k_B the Boltzmann constant and T the temperature. There the free hydrogen has the diffusivity d·exp(−em·w), with prefactor d and migration energy em. The dissociation constant is k·exp(−eb·w), so k is now its prefactor, and eb is the binding energy.
-/

open Real

namespace DiffusionOfHydrogenTrappedByMg

/-- The derivative of the total hydrogen density with respect to the free density x is 1 + n·k/(x + k)². -/
theorem deriv_total_density_wrt_free_density (x n k : ℝ) (hx : 0 < x) (hn : 0 < n) (hk : 0 < k) :
    deriv (fun x ↦ x + n * x / (x + k)) x = 1 + n * k / (x + k) ^ 2 := by
  have hder : HasDerivAt (fun x ↦ x + n * x / (x + k)) _ x :=
    (hasDerivAt_id' _).fun_add (((hasDerivAt_id' _).const_mul n).fun_div ((hasDerivAt_id' _).add_const k) (by positivity))
  rw [hder.deriv]
  ring

/-- The free hydrogen density, written as a function of the total density ct, has the derivative (1 + (ct − n + k)/√((ct − n + k)² + 4·k·n))/2 with respect to ct. -/
theorem deriv_free_density_wrt_total_density (n k ct : ℝ) (hn : 0 < n) (hk : 0 < k) (hct : 0 < ct)
    (hne : √((ct - n + k) ^ 2 + 4 * k * n) ≠ 0) :
    deriv (fun ct ↦ (ct - n - k + √((ct - n - k) ^ 2 + 4 * k * ct)) / 2) ct = (1 + (ct - n + k) / √((ct - n + k) ^ 2 + 4 * k * n)) / 2 := by
  have hder : HasDerivAt (fun ct ↦ (ct - n - k + √((ct - n - k) ^ 2 + 4 * k * ct)) / 2) _ ct :=
    ((((hasDerivAt_id' _).sub_const n).sub_const k).fun_add ((((((hasDerivAt_id' _).sub_const n).sub_const k).fun_pow 2).fun_add ((hasDerivAt_id' _).const_mul (4 * k))).sqrt (by positivity))).div_const 2
  rw [hder.deriv]
  ring

/-- The ratio of free to total hydrogen density is 1/(1 + n/(x + k)). -/
theorem free_fraction_of_total_hydrogen (x n k : ℝ) (hx : 0 < x) (hn : 0 < n) (hk : 0 < k) :
    x / (x + n * x / (x + k)) = 1 / (1 + n / (x + k)) := by
  field_simp

/-- For the effective diffusivity with nearly empty traps, the free diffusivity divided by 1 + n/(k·exp(−eb·w)), the negative derivative of the logarithm with respect to w is em + eb·n/(n + k·exp(−eb·w)). -/
theorem apparent_activation_energy_nearly_empty_traps (n k d w em eb : ℝ) (hn : 0 < n) (hk : 0 < k) (hd : 0 < d) (hw : 0 < w) (hem : 0 < em)
    (heb : 0 < eb) :
    -deriv (fun w ↦ log (d * exp ((-em) * w) / (1 + n / (k * exp ((-eb) * w))))) w = em + eb * n / (n + k * exp ((-eb) * w)) := by
  have hder : HasDerivAt (fun w ↦ log (d * exp ((-em) * w) / (1 + n / (k * exp ((-eb) * w))))) _ w :=
    ((((hasDerivAt_id' _).const_mul (-em)).exp.const_mul d).fun_div (((hasDerivAt_const _ n).fun_div (((hasDerivAt_id' _).const_mul (-eb)).exp.const_mul k) (by positivity)).const_add 1) (by positivity)).log (by positivity)
  rw [hder.deriv]
  field_simp
  ring

end DiffusionOfHydrogenTrappedByMg
